import Mathlib

/-!
# Path length and modified depth for hydrogen ions in a model nitride

A hydrogen ion of mnum atoms and kinetic energy Etot splits at a nitride surface into independent atoms, each entering with energy ep = Etot/mnum. An atom's energy ε falls with the travelled path length xx by electronic stopping alone: −dε/dxx = kst·√ε, where kst is a constant of the solid. The atom stops after the path length L = 2√ep/kst, called Ls in the last theorem. The fraction of this path travelled is z = xx/L, and the energy profiles below describe the atom for xx ≤ L.

For modification, paths are taken as straight and energy is deposited where it is lost. A dose of Ds atoms per unit area then deposits the energy Ds·kst²·(Ls − x)/2 per unit volume at depth 0 ≤ x ≤ Ls. The nitride is modified wherever this reaches the threshold us. All variables in the theorems are positive reals.
-/

open Real

namespace PathLengthAndModifiedDepthFor

/-- For the energy profile ep·(1 − z)², the derivative with respect to z divided by the path length L = 2√ep/kst equals −kst·√ep·(1 − z). -/
theorem energy_slope_at_path_fraction (kst ep z : ℝ) (hkst : 0 < kst) (hep : 0 < ep) (hz : 0 < z) :
    deriv (fun z ↦ ep * (1 - z) ^ 2) z / (2 * √ep / kst) = (-kst) * √ep * (1 - z) := by
  have hder : HasDerivAt (fun z ↦ ep * (1 - z) ^ 2) _ z :=
    (((hasDerivAt_id' _).const_sub 1).fun_pow 2).const_mul ep
  rw [hder.deriv]
  field_simp
  rw [Real.sq_sqrt (by positivity)]
  ring

/-- For the energy profile ep·(1 − xx/L)² with L = 2√ep/kst, the stopping force, which is minus the derivative of the energy with respect to xx, equals kst²·(L − xx)/2. -/
theorem stopping_force_linear_in_remaining_path (kst xx ep : ℝ) (hkst : 0 < kst) (hxx : 0 < xx) (hep : 0 < ep) :
    -deriv (fun xx ↦ ep * (1 - xx * kst / (2 * √ep)) ^ 2) xx = kst ^ 2 * (2 * √ep / kst - xx) / 2 := by
  have hder : HasDerivAt (fun xx ↦ ep * (1 - xx * kst / (2 * √ep)) ^ 2) _ xx :=
    (((((hasDerivAt_id' _).mul_const kst).div_const (2 * √ep)).const_sub 1).fun_pow 2).const_mul ep
  rw [hder.deriv]
  grind

/-- At fixed mnum and kst, the derivative of the path length L = 2√(Etot/mnum)/kst with respect to the ion energy Etot equals L/(2·Etot). -/
theorem path_length_derivative_in_ion_energy (Etot mnum kst : ℝ) (hEtot : 0 < Etot) (hmnum : 0 < mnum) (hkst : 0 < kst) :
    deriv (fun Etot ↦ 2 * √(Etot / mnum) / kst) Etot = 2 * √(Etot / mnum) / kst / (2 * Etot) := by
  have hder : HasDerivAt (fun Etot ↦ 2 * √(Etot / mnum) / kst) _ Etot :=
    ((((hasDerivAt_id' _).div_const mnum).sqrt (by positivity)).const_mul 2).div_const kst
  rw [hder.deriv]
  grind

/-- The expression Ds·kst²·(Ls − x)/2 for the deposited energy per unit volume equals the threshold us at x = Ls − 2·us/(kst²·Ds). -/
theorem deposited_energy_equals_threshold_at_modified_depth (kst Ls Ds us : ℝ) (hkst : 0 < kst) (hLs : 0 < Ls) (hDs : 0 < Ds) (hus : 0 < us) :
    Ds * kst ^ 2 * (Ls - (Ls - 2 * us / (kst ^ 2 * Ds))) / 2 = us := by
  field_simp
  ring

end PathLengthAndModifiedDepthFor
